import Mathlib

/-!
# Barrier height and series resistance of a Schottky diode

A Schottky diode carries forward current i at voltage Vs = ph + Rr·i + v·log(i/Kp). This assumes thermionic emission with ideality factor one, a bias-independent barrier height ph (in volts), a constant series resistance Rr and negligible reverse flow. v is the thermal voltage and Kp the prefactor current. The transformed voltage is Fs = Vs/gs − v·log(i/Kp), with a chosen number gs = 1 + gm > 1; its minimum lies at the current i0 = gm·v/Rr.

Voltages Va, Vb, Vc are read at currents im·e^(−w), im, im·e^w and temperature t. They give the inferred resistance R = (Vc − Va − 2·w·kq·t)/(2·im·sinh w) and the inferred barrier height Vb − im·R − kq·t·log(im/(cc·t²)). Here kq is the Boltzmann constant over the elementary charge, and cc the contact area times the Richardson constant.
-/

open Real

namespace BarrierHeightAndSeriesResistanceOf

/-- The transformed voltage equals the barrier height, minus (1 − 1/gs) times the diode voltage, plus the voltage drop across the series resistance. -/
theorem transformed_voltage_eq_barrier_sub_voltage_add_ohmic_drop (i Rr ph v Kp gm Vs gs Fs : ℝ) (hi : 0 < i) (hRr : 0 < Rr) (hph : 0 < ph) (hv : 0 < v)
    (hKp : 0 < Kp) (hgm : 0 < gm) (eVs : Vs = ph + Rr * i + v * log (i / Kp))
    (egs : gs = 1 + gm) (eFs : Fs = Vs / gs - v * log (i / Kp)) :
    Fs = ph - (1 - 1 / gs) * Vs + Rr * i := by
  subst eFs egs eVs
  ring

/-- At the current i0 = gm·v/Rr, the transformed voltage plus (1 − 1/(1 + gm)) times the diode voltage, minus gm·v, equals the barrier height. -/
theorem barrier_height_from_transformed_voltage_at_i0 (Rr ph v Kp gm i0 : ℝ) (hRr : 0 < Rr) (hph : 0 < ph) (hv : 0 < v) (hKp : 0 < Kp)
    (hgm : 0 < gm) (ei0 : i0 = gm * v / Rr) :
    (ph + Rr * i0 + v * log (i0 / Kp)) / (1 + gm) - v * log (i0 / Kp) + (1 - 1 / (1 + gm)) * (ph + Rr * i0 + v * log (i0 / Kp)) - gm * v = ph := by
  subst ei0
  field_simp
  ring

/-- The derivative of the inferred barrier height with respect to Vc, the voltage read at the highest of the three currents, is −1/(2·sinh w). -/
theorem deriv_inferred_barrier_wrt_upper_voltage (im w Va Vb Vc t kq cc : ℝ) (him : 0 < im) (hw : 0 < w) (hVa : 0 < Va) (hVb : 0 < Vb)
    (hVc : 0 < Vc) (ht : 0 < t) (hkq : 0 < kq) (hcc : 0 < cc) :
    deriv (fun Vc ↦ Vb - im * ((Vc - Va - 2 * w * kq * t) / (2 * im * sinh w)) - kq * t * log (im / (cc * t ^ 2))) Vc = (-1) / (2 * sinh w) := by
  have hder : HasDerivAt (fun Vc ↦ Vb - im * ((Vc - Va - 2 * w * kq * t) / (2 * im * sinh w)) - kq * t * log (im / (cc * t ^ 2))) _ Vc :=
    ((((((hasDerivAt_id' _).sub_const Va).sub_const (2 * w * kq * t)).div_const (2 * im * sinh w)).const_mul im).const_sub Vb).sub_const (kq * t * log (im / (cc * t ^ 2)))
  rw [hder.deriv]
  field_simp

/-- With the readings held fixed, the derivative of the inferred series resistance with respect to temperature is −kq·w/(im·sinh w). -/
theorem deriv_inferred_resistance_wrt_temperature (im w Va Vc t kq : ℝ) (him : 0 < im) (hw : 0 < w) (hVa : 0 < Va) (hVc : 0 < Vc)
    (ht : 0 < t) (hkq : 0 < kq) :
    deriv (fun t ↦ (Vc - Va - 2 * w * kq * t) / (2 * im * sinh w)) t = (-kq) * w / (im * sinh w) := by
  have hder : HasDerivAt (fun t ↦ (Vc - Va - 2 * w * kq * t) / (2 * im * sinh w)) _ t :=
    (((hasDerivAt_id' _).const_mul (2 * w * kq)).const_sub (Vc - Va)).div_const (2 * im * sinh w)
  rw [hder.deriv]
  ring

/-- With the readings held fixed, the derivative of the inferred barrier height with respect to temperature is kq·(2 + w/sinh w − log(im/(cc·t²))). -/
theorem deriv_inferred_barrier_wrt_temperature (im w Va Vb Vc t kq cc : ℝ) (him : 0 < im) (hw : 0 < w) (hVa : 0 < Va) (hVb : 0 < Vb)
    (hVc : 0 < Vc) (ht : 0 < t) (hkq : 0 < kq) (hcc : 0 < cc) :
    deriv (fun t ↦ Vb - im * ((Vc - Va - 2 * w * kq * t) / (2 * im * sinh w)) - kq * t * log (im / (cc * t ^ 2))) t = kq * (2 + w / sinh w - log (im / (cc * t ^ 2))) := by
  have hder : HasDerivAt (fun t ↦ Vb - im * ((Vc - Va - 2 * w * kq * t) / (2 * im * sinh w)) - kq * t * log (im / (cc * t ^ 2))) _ t :=
    ((((((hasDerivAt_id' _).const_mul (2 * w * kq)).const_sub (Vc - Va)).div_const (2 * im * sinh w)).const_mul im).const_sub Vb).fun_sub (((hasDerivAt_id' _).const_mul kq).fun_mul (((hasDerivAt_const _ im).fun_div (((hasDerivAt_id' _).fun_pow 2).const_mul cc) (by positivity)).log (by positivity)))
  rw [hder.deriv]
  field_simp
  ring

end BarrierHeightAndSeriesResistanceOf
